import Mathlib

/-!
# Rate Laws for A + B → P + W: Normalised Slope and Reversible Rate

A and B react one to one to P and W at constant volume and constant catalyst concentration. Concentrations are divided by 1 mol/L. x is the concentration of A, and ex > 0 is the constant excess of B over A, so B has the concentration x + ex.

In variable time normalisation, the extent of reaction is plotted against the time integral of the concentrations of A and B, each raised to a trial order. For a power-law rate, the local slope of this plot is proportional to x^al · (x + ex)^be, where al and be are the true order minus the trial order in A and in B, both taken positive here.

For the reversible reaction, the net rate is proportional to [A][B] − [P][W]/K0, with equilibrium constant K0. P and W have equal concentrations S0 − x, where S0 is the constant sum of the concentrations of A and P.
-/

open Real

namespace RateLawsForABP

/-- The logarithm of the local slope, up to an additive constant, is al·log x + be·log(x + ex). Its derivative with respect to the concentration x of A is ((al + be)·x + al·ex) / (x·(x + ex)). -/
theorem deriv_log_normalised_slope (x ex al be : ℝ) (hx : 0 < x) (hex : 0 < ex) (hal : 0 < al) (hbe : 0 < be) :
    deriv (fun x ↦ al * log x + be * log (x + ex)) x = ((al + be) * x + al * ex) / (x * (x + ex)) := by
  have hder : HasDerivAt (fun x ↦ al * log x + be * log (x + ex)) _ x :=
    (((hasDerivAt_id' _).log (by positivity)).const_mul al).fun_add ((((hasDerivAt_id' _).add_const ex).log (by positivity)).const_mul be)
  rw [hder.deriv]
  field_simp
  ring

/-- The concentration factor [A][B] − [P][W]/K0 of the reversible rate is a polynomial in the concentration x of A, with coefficients 1 − 1/K0 for x², ex + 2·S0/K0 for x, and constant term −S0²/K0. -/
theorem reversible_rate_factor_eq_quadratic (x S0 ex K0 : ℝ) (hx : 0 < x) (hS0 : 0 < S0) (hex : 0 < ex) (hK0 : 0 < K0) :
    x * (x + ex) - (S0 - x) ^ 2 / K0 = (1 - 1 / K0) * x ^ 2 + (ex + 2 * S0 / K0) * x - S0 ^ 2 / K0 := by
  ring

/-- The discriminant of the reversible rate factor, as a quadratic in the concentration of A, equals ex² + 4·S0·(S0 + ex)/K0. -/
theorem discriminant_of_reversible_rate_factor (S0 ex K0 : ℝ) (hS0 : 0 < S0) (hex : 0 < ex) (hK0 : 0 < K0) :
    (ex + 2 * S0 / K0) ^ 2 + 4 * (1 - 1 / K0) * S0 ^ 2 / K0 = ex ^ 2 + 4 * S0 * (S0 + ex) / K0 := by
  ring

end RateLawsForABP
